import Mathlib

/-!
# Sensitivity of ripple-corrected wafer pyrometry to its readings

A hot, opaque, specular wafer is heated by lamps whose light ripples. One probe sees the wafer's thermal emission plus reflected lamp light, the other sees lamp light alone, scaled so that a perfect mirror in the wafer's place would give equal signals in both. The thermal signal is taken as constant over a ripple cycle.

The cycle means of the wafer and lamp signals are w and l; the amplitudes of their ripple components in phase with the lamp ripple are p and q. The wafer's reflectance is then p/q, its emissivity is 1 − p/q by Kirchhoff's law, and its thermal signal is w − l·p/q. Thermal signal divided by emissivity gives the signal of a blackbody at the wafer's temperature, (w − l·p/q)/(1 − p/q), also called Bf.
-/

open Real

namespace SensitivityOfRippleCorrectedWaferPyrometry

/-- With the other readings held fixed, the derivative of the inferred blackbody signal with respect to the mean lamp signal is minus the reflectance divided by the emissivity. -/
theorem deriv_blackbody_signal_wrt_mean_lamp_signal (w l p q : ℝ) (hw : 0 < w) (hl : 0 < l) (hp : 0 < p) (hq : 0 < q) (hne : 1 - p / q ≠ 0) :
    deriv (fun l ↦ (w - l * p / q) / (1 - p / q)) l = (-(p / q)) / (1 - p / q) := by
  have hder : HasDerivAt (fun l ↦ (w - l * p / q) / (1 - p / q)) _ l :=
    ((((hasDerivAt_id' _).mul_const p).div_const q).const_sub w).div_const (1 - p / q)
  rw [hder.deriv]
  ring

/-- With the other readings held fixed, the derivative of the inferred blackbody signal with respect to the wafer ripple amplitude is minus the difference between the mean lamp signal and the blackbody signal, divided by the product of lamp ripple amplitude and emissivity. -/
theorem deriv_blackbody_signal_wrt_wafer_ripple (w l p q Bf : ℝ) (hw : 0 < w) (hl : 0 < l) (hp : 0 < p) (hq : 0 < q)
    (hne : 1 - p / q ≠ 0) (hne1 : q * (1 - p / q) ≠ 0)
    (eBf : Bf = (w - l * p / q) / (1 - p / q)) :
    deriv (fun p ↦ (w - l * p / q) / (1 - p / q)) p = (-(l - Bf)) / (q * (1 - p / q)) := by
  subst eBf
  have hder : HasDerivAt (fun p ↦ (w - l * p / q) / (1 - p / q)) _ p :=
    ((((hasDerivAt_id' _).const_mul l).div_const q).const_sub w).fun_div (((hasDerivAt_id' _).div_const q).const_sub 1) hne
  rw [hder.deriv]
  grind

end SensitivityOfRippleCorrectedWaferPyrometry
